import Mathlib

/-!
# Tangent to the Arrhenius plot of a conductivity with a temperature-dependent energy distance

Electrons in a film conduct at an energy E_c that lies above the Fermi level E_F by the distance Dl = E_c − E_F. The conductivity is taken as σ = σ₀₀·exp(−Dl/(kk·tau)), where tau is the absolute temperature, kk is Boltzmann's constant and σ₀₀ does not depend on temperature. The distance is assumed to vary with temperature as Dl = a − b·tau + c·tau², with positive constants a, b and c. The symbol lnS stands for ln(σ/σ₀₀) = −Dl/(kk·tau). The Arrhenius plot shows lnS against 1/(kk·tau), and its tangent is drawn at the temperature tau.
-/

open Real

namespace TangentToTheArrheniusPlotOf

/-- The slope of the Arrhenius plot, written as the temperature derivative of ln(σ/σ₀₀) divided by that of 1/(kk·tau), equals −(Dl − tau·dDl/dtau). -/
theorem arrhenius_slope_eq_neg_distance_sub_temperature_mul_deriv (tau a b c kk Dl : ℝ) (htau : 0 < tau) (ha : 0 < a) (hb : 0 < b) (hc : 0 < c)
    (hkk : 0 < kk) (hne : deriv (fun tau ↦ 1 / (kk * tau)) tau ≠ 0)
    (eDl : Dl = a - b * tau + c * tau ^ 2) :
    deriv (fun tau ↦ (-(a - b * tau + c * tau ^ 2)) / (kk * tau)) tau / deriv (fun tau ↦ 1 / (kk * tau)) tau = -(Dl - tau * deriv (fun tau ↦ a - b * tau + c * tau ^ 2) tau) := by
  subst eDl
  have hder1 : HasDerivAt (fun tau ↦ (-(a - b * tau + c * tau ^ 2)) / (kk * tau)) _ tau :=
    ((((hasDerivAt_id' _).const_mul b).const_sub a).fun_add (((hasDerivAt_id' _).fun_pow 2).const_mul c)).fun_neg.fun_div ((hasDerivAt_id' _).const_mul kk) (by positivity)
  have hder2 : HasDerivAt (fun tau ↦ 1 / (kk * tau)) _ tau :=
    (hasDerivAt_const _ 1).fun_div ((hasDerivAt_id' _).const_mul kk) (by positivity)
  have hder3 : HasDerivAt (fun tau ↦ a - b * tau + c * tau ^ 2) _ tau :=
    (((hasDerivAt_id' _).const_mul b).const_sub a).fun_add (((hasDerivAt_id' _).fun_pow 2).const_mul c)
  rw [hder1.deriv, hder2.deriv, hder3.deriv]
  field_simp
  ring

/-- The tangent to the Arrhenius plot, with slope −(Dl − tau·dDl/dtau), has the intercept −(dDl/dtau)/kk at 1/(kk·tau) = 0. -/
theorem arrhenius_tangent_intercept_eq_neg_distance_deriv_div_boltzmann (tau a b c kk Dl lnS : ℝ) (htau : 0 < tau) (ha : 0 < a) (hb : 0 < b) (hc : 0 < c)
    (hkk : 0 < kk) (eDl : Dl = a - b * tau + c * tau ^ 2) (elnS : lnS = (-Dl) / (kk * tau)) :
    lnS + (Dl - tau * deriv (fun tau ↦ a - b * tau + c * tau ^ 2) tau) / (kk * tau) = (-deriv (fun tau ↦ a - b * tau + c * tau ^ 2) tau) / kk := by
  subst elnS eDl
  have hder : HasDerivAt (fun tau ↦ a - b * tau + c * tau ^ 2) _ tau :=
    (((hasDerivAt_id' _).const_mul b).const_sub a).fun_add (((hasDerivAt_id' _).fun_pow 2).const_mul c)
  rw [hder.deriv]
  field_simp
  ring

end TangentToTheArrheniusPlotOf
